import Mathlib

/-!
# Oscillator cat states: the coherent-state Gaussian and momentum readout noise

A cat state of a harmonic oscillator is the sum or difference of two coherent states of opposite amplitude, α and −α. Here α is real and positive and is written al. Position x and momentum are dimensionless, in units of √(ħ/mω) and √(ħmω) for mass m and angular frequency ω. In the position representation the lowering operator is (x + d/dx)/√2, and a coherent state is its eigenstate with eigenvalue α.

A cat's momentum density consists of fringes under the envelope exp(−q²), where q is the momentum before readout noise. Each reading p is assumed to carry an independent Gaussian error of zero mean and root-mean-square size sg > 0. The recorded density is then a convolution over q with a kernel proportional to exp(−(p − q)²/(2·sg²)).
-/

open Real

namespace OscillatorCatStatesTheCoherentState

/-- For al > 0, applying the lowering operator (x + d/dx)/√2 to the Gaussian exp(−(x − √2·al)²/2), centred at √2·al, gives al times the same Gaussian at every position x. -/
theorem displaced_gaussian_is_lowering_operator_eigenfunction (al x : ℝ) (hal : 0 < al) :
    (x * exp ((-(x - √2 * al) ^ 2) / 2) + deriv (fun x ↦ exp ((-(x - √2 * al) ^ 2) / 2)) x) / √2 = al * exp ((-(x - √2 * al) ^ 2) / 2) := by
  have hder : HasDerivAt (fun x ↦ exp ((-(x - √2 * al) ^ 2) / 2)) _ x :=
    ((((hasDerivAt_id' _).sub_const (√2 * al)).fun_pow 2).fun_neg.div_const 2).exp
  rw [hder.deriv]
  field_simp
  ring

/-- For sg > 0 and κ = 1 + 2·sg², the negated exponent of the momentum envelope times the noise kernel, q² + (p − q)²/(2·sg²), equals (κ/(2·sg²))·(q − p/κ)² + p²/κ. -/
theorem complete_square_in_readout_noise_exponent (sg p q : ℝ) (hsg : 0 < sg) :
    q ^ 2 + (p - q) ^ 2 / (2 * sg ^ 2) = (1 + 2 * sg ^ 2) / (2 * sg ^ 2) * (q - p / (1 + 2 * sg ^ 2)) ^ 2 + p ^ 2 / (1 + 2 * sg ^ 2) := by
  field_simp
  ring

end OscillatorCatStatesTheCoherentState
